import Mathlib

/-!
# Operation counts for Coulomb and exchange matrices in the resolution-of-the-identity approximation

Closed-shell Coulomb (J) and exchange (K) matrices are built from three-index integrals in the resolution-of-the-identity (RI) approximation, with Ns orbital basis functions, Mx auxiliary functions and os doubly occupied orbitals. Costs count multiply-adds on dense arrays, without index symmetry unless stated; the counts are premises. A four-index build costs Ns⁴, an RI-J build 2·Mx·Ns² + Mx·(Mx−1). An RI-K build costs Mx·Ns·os·Ns for half-transforming to occupied orbitals plus Ns²·Mx·os for the contraction. Counted separately, RI-K needs triangular solves with the Cholesky factor of the auxiliary Coulomb matrix, each costing Mx·(Mx−1)/2: either Ns² solves once, before the half-transformation (early), or Ns·os solves after it in each of ts builds (late). For As atoms, nus, mus and oms are the numbers of orbital basis functions, auxiliary functions and doubly occupied orbitals per atom. All variables are positive reals.
-/

open Real

namespace OperationCountsForCoulombAndExchange

/-- The cost of one RI-K build, half-transformation plus contraction, divided by the cost of one RI-J build equals os/(1 + (Mx−1)/(2·Ns²)), provided the denominators are nonzero. -/
theorem ri_exchange_to_coulomb_cost_ratio (Ns Mx os : ℝ) (hNs : 0 < Ns) (hMx : 0 < Mx) (hos : 0 < os)
    (hne : 2 * Mx * Ns ^ 2 + Mx * (Mx - 1) ≠ 0) (hne1 : 1 + (Mx - 1) / (2 * Ns ^ 2) ≠ 0) :
    (Mx * Ns * os * Ns + Ns ^ 2 * (Mx * os)) / (2 * Mx * Ns ^ 2 + Mx * (Mx - 1)) = os / (1 + (Mx - 1) / (2 * Ns ^ 2)) := by
  field_simp
  ring

/-- The gain per exchange build, the four-index cost Ns⁴ divided by the cost of one RI-K build, equals Ns²/(2·Mx·os). -/
theorem ri_exchange_gain_per_build (Ns Mx os : ℝ) (hNs : 0 < Ns) (hMx : 0 < Mx) (hos : 0 < os) :
    Ns ^ 4 / (Mx * Ns * os * Ns + Ns ^ 2 * (Mx * os)) = Ns ^ 2 / (2 * Mx * os) := by
  field_simp
  ring

/-- With nus·As orbital basis functions, mus·As auxiliary functions and oms·As doubly occupied orbitals, the ratio of the four-index cost to the RI-K cost per build is nus²/(2·mus·oms), independent of the number of atoms As. -/
theorem ri_exchange_gain_independent_of_atom_count (As nus mus oms : ℝ) (hAs : 0 < As) (hnus : 0 < nus) (hmus : 0 < mus) (homs : 0 < oms) :
    (nus * As) ^ 4 / (2 * (mus * As) * (nus * As) ^ 2 * (oms * As)) = nus ^ 2 / (2 * mus * oms) := by
  field_simp

/-- If both routes compute only the Ns·(Ns+1)/2 elements of one triangle of K, with the cost of the half-transformation unchanged, the ratio of the four-index cost to the RI-K cost per build is Ns²/(Mx·os) times (Ns+1)/(3·Ns+1). -/
theorem ri_exchange_gain_for_one_triangle (Ns Mx os : ℝ) (hNs : 0 < Ns) (hMx : 0 < Mx) (hos : 0 < os) :
    Ns ^ 3 * (Ns + 1) / 2 / (Mx * Ns ^ 2 * os + Mx * os * Ns * (Ns + 1) / 2) = Ns ^ 2 / (Mx * os) * (Ns + 1) / (3 * Ns + 1) := by
  field_simp
  ring

/-- The cost of the late solves over ts builds minus the one-time cost of the early solves equals (ts·os/Ns − 1) times that one-time cost, Mx·(Mx−1)·Ns²/2. -/
theorem late_minus_early_solve_cost (Ns Mx os ts : ℝ) (hNs : 0 < Ns) (hMx : 0 < Mx) (hos : 0 < os) (hts : 0 < ts) :
    ts * Ns * os * Mx * (Mx - 1) / 2 - Ns ^ 2 * Mx * (Mx - 1) / 2 = (ts * os / Ns - 1) * Mx * (Mx - 1) * Ns ^ 2 / 2 := by
  field_simp

end OperationCountsForCoulombAndExchange
